import Mathlib

/-!
# Electron–phonon energy exchange and momentum relaxation in a metal

Free, degenerate electrons in a metal couple to one longitudinal phonon branch with frequency cs0·q up to the cutoff wavenumber qD. In units of kb times the electron temperature, x is the energy of an electron state measured from the chemical potential, and w is the phonon energy. ms is the electron mass, cs0 the speed of sound, kF the Fermi wavenumber, hb the reduced Planck constant and kb the Boltzmann constant. The squared matrix element for a phonon of wavenumber q is B·q divided by the volume. Ts is the common temperature of electrons and lattice, far above the Debye temperature, where collisions are taken as elastic. The coupling constant G = B·ms²·cs0·kb·qD⁴/(8π³·hb⁴) is the power per volume and per kelvin of temperature difference in this regime. The momentum relaxation rate is 1/τ = B·ms·kb·Ts·qD⁴/(8π·hb⁴·cs0·kF³).
-/

open Real

namespace ElectronPhononEnergyExchangeAndMomentum

/-- For a lower state above the chemical potential, the occupation of the state higher by one phonon energy, times the vacancy of the lower state, equals the difference of their Fermi occupations (lower minus upper) times the Bose occupation at the electron temperature. -/
theorem fermi_emission_factor_eq_occupation_difference_mul_bose (x w : ℝ) (hx : 0 < x) (hw : 0 < w) (hne : exp w - 1 ≠ 0) :
    1 / (exp (x + w) + 1) * (1 - 1 / (exp x + 1)) = (1 / (exp x + 1) - 1 / (exp (x + w) + 1)) / (exp w - 1) := by
  simp only [Real.exp_add, Real.exp_sub, Real.exp_neg]
  field_simp
  ring

/-- The given coupling constant times the temperature, divided by the given momentum relaxation rate, equals three times the electron mass times the electron density kF³/(3π²) times the square of the speed of sound. -/
theorem coupling_mul_temperature_div_relaxation_rate (qD ms cs0 B hb kF kb Ts : ℝ) (hqD : 0 < qD) (hms : 0 < ms) (hcs0 : 0 < cs0) (hB : 0 < B)
    (hhb : 0 < hb) (hkF : 0 < kF) (hkb : 0 < kb) (hTs : 0 < Ts) :
    B * ms ^ 2 * cs0 * kb * qD ^ 4 / (8 * π ^ 3 * hb ^ 4) * Ts / (B * ms * kb * Ts * qD ^ 4 / (8 * π * hb ^ 4 * cs0 * kF ^ 3)) = 3 * ms * (kF ^ 3 / (3 * π ^ 2)) * cs0 ^ 2 := by
  field_simp

end ElectronPhononEnergyExchangeAndMomentum
